import Mathlib

/-!
# Package resistance against cooling coefficient: mode identities for a top-cooled layered package

A package conducts heat steadily and is cooled only through its top face, with uniform cooling coefficient BB. Its junction-to-ambient resistance contains, for each excited Steklov mode with eigenvalue ss, a term proportional to 1/(BB + ss).

The layered model is a square cap (side L, thickness t, conductivity k) on a heated sheet of lateral conductance G, adiabatic below; tt = t/L, gg = G/(kL), and z is the height above the sheet divided by L. Mode (p, q) has mu = 2π√(p² + q²), Hs = tanh(mu·tt) and vertical profile Z = cosh(mu·z) + gg·mu·sinh(mu·z); sig is its eigenvalue times L/k. With W its source weight and b its source average when normalised on the top face, bsq = L²b²/W. R_0 and R_inf are the internal resistances (surface resistance excluded) for vanishing and infinite BB; the mode contributes W·Fm to kL(R_0 − R_inf).
-/

open Real

namespace PackageResistanceAgainstCoolingCoefficientMode

/-- The derivative of a mode's factor 1/(BB + ss) with respect to the cooling coefficient BB is −1/(BB + ss)². -/
theorem mode_factor_derivative_in_cooling_coefficient (BB ss : ℝ) (hBB : 0 < BB) (hss : 0 < ss) :
    deriv (fun BB ↦ 1 / (BB + ss)) BB = (-1) / (BB + ss) ^ 2 := by
  have hder : HasDerivAt (fun BB ↦ 1 / (BB + ss)) _ BB :=
    (hasDerivAt_const _ 1).fun_div ((hasDerivAt_id' _).add_const ss) (by positivity)
  rw [hder.deriv]
  ring

/-- A mode's factor 1/(BB + ss) equals the weak-cooling terms 1/ss − BB/ss² plus the exact remainder BB²/[ss²(BB + ss)]. -/
theorem mode_factor_weak_cooling_expansion (BB ss : ℝ) (hBB : 0 < BB) (hss : 0 < ss) :
    1 / (BB + ss) = 1 / ss - BB / ss ^ 2 + BB ^ 2 / (ss ^ 2 * (BB + ss)) := by
  field_simp
  ring

/-- A mode's factor 1/(BB + ss) equals the strong-cooling terms 1/BB − ss/BB² plus the exact remainder ss²/[BB²(BB + ss)]. -/
theorem mode_factor_strong_cooling_expansion (BB ss : ℝ) (hBB : 0 < BB) (hss : 0 < ss) :
    1 / (BB + ss) = 1 / BB - ss / BB ^ 2 + ss ^ 2 / (BB ^ 2 * (BB + ss)) := by
  field_simp
  ring

/-- The vertical profile Z satisfies the heat balance of the source-free sheet at z = 0, namely Z′(0) = gg·mu²·Z(0). -/
theorem mode_profile_satisfies_sheet_heat_balance (mu gg : ℝ) (hmu : 0 < mu) (hgg : 0 < gg) :
    deriv (fun z ↦ cosh (mu * z) + gg * mu * sinh (mu * z)) 0 = gg * mu ^ 2 * (cosh (mu * 0) + gg * mu * sinh (mu * 0)) := by
  have hder : HasDerivAt (fun z ↦ cosh (mu * z) + gg * mu * sinh (mu * z)) _ 0 :=
    ((hasDerivAt_id' _).const_mul mu).cosh.fun_add (((hasDerivAt_id' _).const_mul mu).sinh.const_mul (gg * mu))
  rw [hder.deriv]
  simp
  ring

/-- At the top face z = tt, the ratio Z′/Z of the vertical profile equals the dimensionless eigenvalue sig = mu(Hs + gg·mu)/(1 + gg·mu·Hs). -/
theorem mode_profile_log_derivative_at_top_eq_eigenvalue (mu tt gg Hs sig : ℝ) (hmu : 0 < mu) (htt : 0 < tt) (hgg : 0 < gg)
    (eHs : Hs = tanh (mu * tt)) (esig : sig = mu * (Hs + gg * mu) / (1 + gg * mu * Hs)) :
    deriv (fun z ↦ cosh (mu * z) + gg * mu * sinh (mu * z)) tt / (cosh (mu * tt) + gg * mu * sinh (mu * tt)) = sig := by
  subst esig eHs
  have hder : HasDerivAt (fun z ↦ cosh (mu * z) + gg * mu * sinh (mu * z)) _ tt :=
    ((hasDerivAt_id' _).const_mul mu).cosh.fun_add (((hasDerivAt_id' _).const_mul mu).sinh.const_mul (gg * mu))
  rw [hder.deriv]
  rw [Real.tanh_eq_sinh_div_cosh]
  field_simp

/-- A mode's factor in kL(R_0 − R_inf), Fm = (1 − Hs²)/[mu(Hs + gg·mu)(1 + gg·mu·Hs)], equals its squared source coupling bsq = (1 − Hs²)/(1 + gg·mu·Hs)² divided by its dimensionless eigenvalue sig. -/
theorem resistance_gap_factor_eq_source_coupling_over_eigenvalue (mu tt gg Hs Fm bsq sig : ℝ) (hmu : 0 < mu) (htt : 0 < tt) (hgg : 0 < gg)
    (eHs : Hs = tanh (mu * tt))
    (eFm : Fm = (1 - Hs ^ 2) / (mu * (Hs + gg * mu) * (1 + gg * mu * Hs)))
    (ebsq : bsq = (1 - Hs ^ 2) / (1 + gg * mu * Hs) ^ 2)
    (esig : sig = mu * (Hs + gg * mu) / (1 + gg * mu * Hs)) :
    Fm = bsq / sig := by
  subst esig ebsq eFm eHs
  field_simp

/-- A mode's term in kL·R_0 per unit source weight, 1/[mu(Hs + gg·mu)], has the derivative −1/Hs² with respect to the dimensionless sheet conductance gg at gg = 0. -/
theorem weak_cooling_term_derivative_at_zero_sheet_conductance (mu tt Hs : ℝ) (hmu : 0 < mu) (htt : 0 < tt) (hne : mu * (tanh (mu * tt) + 0 * mu) ≠ 0)
    (eHs : Hs = tanh (mu * tt)) :
    deriv (fun gg ↦ 1 / (mu * (tanh (mu * tt) + gg * mu))) 0 = (-1) / Hs ^ 2 := by
  subst eHs
  have hder : HasDerivAt (fun gg ↦ 1 / (mu * (tanh (mu * tt) + gg * mu))) _ 0 :=
    (hasDerivAt_const _ 1).fun_div ((((hasDerivAt_id' _).mul_const mu).const_add (tanh (mu * tt))).const_mul mu) (by positivity)
  rw [hder.deriv]
  field_simp
  ring

/-- A mode's term in kL·R_inf per unit source weight, Hs/[mu(1 + gg·mu·Hs)], has the derivative −Hs² with respect to the dimensionless sheet conductance gg at gg = 0. -/
theorem strong_cooling_term_derivative_at_zero_sheet_conductance (mu tt Hs : ℝ) (hmu : 0 < mu) (htt : 0 < tt)
    (hne : mu * (1 + 0 * mu * tanh (mu * tt)) ≠ 0) (eHs : Hs = tanh (mu * tt)) :
    deriv (fun gg ↦ tanh (mu * tt) / (mu * (1 + gg * mu * tanh (mu * tt)))) 0 = -Hs ^ 2 := by
  subst eHs
  have hder : HasDerivAt (fun gg ↦ tanh (mu * tt) / (mu * (1 + gg * mu * tanh (mu * tt)))) _ 0 :=
    (hasDerivAt_const _ (tanh (mu * tt))).fun_div (((((hasDerivAt_id' _).mul_const mu).mul_const (tanh (mu * tt))).const_add 1).const_mul mu) (by positivity)
  rw [hder.deriv]
  field_simp
  ring

end PackageResistanceAgainstCoolingCoefficientMode
